import Mathlib

/-!
# Copper plating: potential at a wavy anode and resistance of the cathode interface

Copper is plated on a flat cathode at yy = 0, facing an anode at yy = gp + a·cos(q·xx). Here xx runs along the cathode, gp is the mean gap, a the small amplitude and q the wavenumber of the waviness. The solution has uniform conductivity k and obeys Laplace's equation; the potential is taken to first order in a. The mean current density is j0, and W = k·q/g is the Wagner number for the length 1/q, with g the differential conductance of the interface per unit area. The cathode current density has the ripple amplitude −j0·a·q/(sinh(q·gp) + W·cosh(q·gp)).

For the interface, cur is the current density, lim its limiting value and bb the overpotential slope per factor e in current. The cathodic reaction is first order in copper, without reverse reaction.
-/

open Real

namespace CopperPlatingPotentialAtAWavy

/-- At the mean anode plane, the first-order change of the solution potential equals minus the anode displacement a·cos(q·xx) times the potential gradient of the flat cell. -/
theorem ripple_potential_satisfies_anode_condition (xx yy q gp k a W j0 : ℝ) (hxx : 0 < xx) (hyy : 0 < yy) (hq : 0 < q) (hgp : 0 < gp)
    (hk : 0 < k) (ha : 0 < a) (hW : 0 < W) (hj0 : 0 < j0) :
    cos (q * xx) * ((-j0) * a * q / (sinh (q * gp) + W * cosh (q * gp)) / (k * q / W) * cosh (q * gp) + (-j0) * a * q / (sinh (q * gp) + W * cosh (q * gp)) / (k * q) * sinh (q * gp)) = (-a) * cos (q * xx) * deriv (fun yy ↦ j0 * yy / k) yy := by
  have hder : HasDerivAt (fun yy ↦ j0 * yy / k) _ yy :=
    ((hasDerivAt_id' _).const_mul j0).div_const k
  rw [hder.deriv]
  field_simp
  ring

/-- At fixed current density cur ≠ lim, the derivative of the differential interfacial resistance bb·(1/cur + 1/(lim − cur)) with respect to the limiting current density lim is −bb/(lim − cur)². -/
theorem deriv_interface_resistance_wrt_limiting_current (cur lim bb : ℝ) (hcur : 0 < cur) (hlim : 0 < lim) (hbb : 0 < bb) (hne : lim - cur ≠ 0)
    (hne1 : (lim - cur) ^ 2 ≠ 0) :
    deriv (fun lim ↦ bb * (1 / cur + 1 / (lim - cur))) lim = (-bb) / (lim - cur) ^ 2 := by
  have hder : HasDerivAt (fun lim ↦ bb * (1 / cur + 1 / (lim - cur))) _ lim :=
    (((hasDerivAt_const _ 1).fun_div ((hasDerivAt_id' _).sub_const cur) hne).const_add (1 / cur)).const_mul bb
  rw [hder.deriv]
  ring

end CopperPlatingPotentialAtAWavy
